import Mathlib

/-!
# Bypassing a second-order saddle, and the lowest pass in a model of methane inversion

A stationary point of a potential energy surface has two negative Hessian eigenvalues; k2 is their smaller magnitude. It is enclosed in a box |x|≤r, |y|≤κr, with x along these two eigenvectors, y along the others, and 0<κ≤1. Assume bκ²≤k2/2 and M≤k2/(4r), where b>0 bounds the other eigenvalues from above and M bounds the magnitudes of third directional derivatives.

Methane's inversion is modelled by the assumed surface V = ea·(1−p²)² + eb·(s⁴−2s²) + 2·gg·p²s². Here ea, eb and gg are positive energies, p is the scaled puckering angle and s the scaled umbrella angle. The mirror-image tetrahedra lie at p=±1, s=0. Br1 and Br2 are the factors in ∂V/∂p = 4p·Br1 and ∂V/∂s = 4s·Br2. Along the path p=cos φ, s=sin φ between the tetrahedra, t denotes sin²φ.
-/

open Real

namespace BypassingASecondOrderSaddleAnd

/-- The three terms of the Taylor bound on the energy at the wall |x| = r, measured from the stationary point and taken with bκ² = k2/2 and M = k2/(4r), add up to −(1/4 − √2/12)·k2·r². -/
theorem box_wall_energy_bound_terms_sum (r k2 : ℝ) (hr : 0 < r) (hk2 : 0 < k2) :
    (-k2) * r ^ 2 / 2 + k2 / 2 * r ^ 2 / 2 + k2 / (4 * r) * (√2 * r) ^ 3 / 6 = (-(1 / 4 - √2 / 12)) * k2 * r ^ 2 := by
  grind

/-- For positive p and s, the combination eb·Br1 − gg·Br2 of the gradient factors equals (ea·eb − gg²)·p² − eb·(ea − gg), which does not contain the umbrella coordinate s. -/
theorem gradient_factors_eliminate_umbrella_coordinate (p s ea eb gg Br1 Br2 : ℝ) (hp : 0 < p) (hs : 0 < s) (hea : 0 < ea) (heb : 0 < eb)
    (hgg : 0 < gg) (eBr1 : Br1 = ea * (p ^ 2 - 1) + gg * s ^ 2)
    (eBr2 : Br2 = eb * (s ^ 2 - 1) + gg * p ^ 2) :
    eb * Br1 - gg * Br2 = (ea * eb - gg ^ 2) * p ^ 2 - eb * (ea - gg) := by
  subst eBr2 eBr1
  ring

/-- For positive p and s, the combination ea·Br2 − gg·Br1 of the gradient factors equals (ea·eb − gg²)·s² − ea·(eb − gg), which does not contain the puckering coordinate p. -/
theorem gradient_factors_eliminate_puckering_coordinate (p s ea eb gg Br1 Br2 : ℝ) (hp : 0 < p) (hs : 0 < s) (hea : 0 < ea) (heb : 0 < eb)
    (hgg : 0 < gg) (eBr1 : Br1 = ea * (p ^ 2 - 1) + gg * s ^ 2)
    (eBr2 : Br2 = eb * (s ^ 2 - 1) + gg * p ^ 2) :
    ea * Br2 - gg * Br1 = (ea * eb - gg ^ 2) * s ^ 2 - ea * (eb - gg) := by
  subst eBr2 eBr1
  ring

/-- At p = 0 and s > 0, the model energy equals ea − eb + eb·(1 − s²)². -/
theorem energy_at_zero_puckering_completed_square (s ea eb gg : ℝ) (hs : 0 < s) (hea : 0 < ea) (heb : 0 < eb) (hgg : 0 < gg) :
    ea * (1 - 0 ^ 2) ^ 2 + eb * (s ^ 4 - 2 * s ^ 2) + 2 * gg * 0 ^ 2 * s ^ 2 = ea - eb + eb * (1 - s ^ 2) ^ 2 := by
  ring

/-- For t > 0, the derivative with respect to t of (ea + eb − 2·gg)·t² + 2·(gg − eb)·t, the expression for the model energy along the path p = cos φ, s = sin φ, equals 2·(gg − eb)·(1 − t) + 2·(ea − gg)·t. -/
theorem energy_slope_along_unit_circle_path (t ea eb gg : ℝ) (ht : 0 < t) (hea : 0 < ea) (heb : 0 < eb) (hgg : 0 < gg) :
    deriv (fun t ↦ (ea + eb - 2 * gg) * t ^ 2 + 2 * (gg - eb) * t) t = 2 * (gg - eb) * (1 - t) + 2 * (ea - gg) * t := by
  have hder : HasDerivAt (fun t ↦ (ea + eb - 2 * gg) * t ^ 2 + 2 * (gg - eb) * t) _ t :=
    (((hasDerivAt_id' _).fun_pow 2).const_mul (ea + eb - 2 * gg)).fun_add ((hasDerivAt_id' _).const_mul (2 * (gg - eb)))
  rw [hder.deriv]
  ring

end BypassingASecondOrderSaddleAnd
